import Mathlib

/-!
# Precracked fraction of an implanted plane from splitting-front speeds

A splitting front runs at speed v along an implanted plane in silicon, with a fraction θ already opened by microcracks. Assuming Freund's linear dynamic factor, the energy balance is G(1−v/c_R) = Γ, with cost Γ = (1−θ)G_c. Lines of v against 1/G with common intercept are fitted for a reference plane A and an overannealed plane B. If A is unopened and both share G_c, the slope ratio r = Γ_B/Γ_A equals 1−θ.

Here cc is the Rayleigh speed c_R; GG the load G (quasi-static energy release rate); gg the fracture energy G_c of unopened area; t0 and ts the opened fractions of A and B; y1, y2, y3 reciprocal loads on A; fa and fb the ratios of recorded to true loads on A and B. kk is r, except in the last theorem, where it is the factor κ by which overannealing multiplies G_c.
-/

open Real

namespace PrecrackedFractionOfAnImplantedPlane

/-- The front speed v = c_R[1 − (1−θ)G_c/G] satisfies the energy balance G(1 − v/c_R) = (1−θ)G_c. -/
theorem speed_law_satisfies_energy_balance (cc gg GG ts : ℝ) (hcc : 0 < cc) (hgg : 0 < gg) (hGG : 0 < GG) (hts : 0 < ts) :
    GG * (1 - cc * (1 - (1 - ts) * gg / GG) / cc) = (1 - ts) * gg := by
  field_simp
  ring

/-- Take three readings per plane and let m = Σx/Σx², summed over a plane's reciprocal loads x. If each load on B is r times the corresponding load on A, with Γ_A = G_c and Γ_B = rG_c, then m_B/Γ_B = m_A/Γ_A. -/
theorem moment_ratio_over_cost_equal_for_scaled_loads (gg kk y1 y2 y3 : ℝ) (hgg : 0 < gg) (hkk : 0 < kk) (hy1 : 0 < y1) (hy2 : 0 < y2)
    (hy3 : 0 < y3) :
    (y1 / kk + y2 / kk + y3 / kk) / ((y1 / kk) ^ 2 + (y2 / kk) ^ 2 + (y3 / kk) ^ 2) / (kk * gg) = (y1 + y2 + y3) / (y1 ^ 2 + y2 ^ 2 + y3 ^ 2) / gg := by
  field_simp

/-- For the inferred opened fraction 1 − r·fb/fa, the squares of the partial derivatives with respect to the calibration factors fa and fb, taken at fa = fb = 1, add up to 2r². -/
theorem sum_of_squared_calibration_sensitivities (kk : ℝ) (hkk : 0 < kk) :
    (deriv (fun fa ↦ 1 - kk * 1 / fa) 1) ^ 2 + (deriv (fun fb ↦ 1 - kk * fb / 1) 1) ^ 2 = 2 * kk ^ 2 := by
  have hder1 : HasDerivAt (fun fa ↦ 1 - kk * 1 / fa) _ 1 :=
    ((hasDerivAt_const _ (kk * 1)).fun_div (hasDerivAt_id' _) (by positivity)).const_sub 1
  have hder2 : HasDerivAt (fun fb ↦ 1 - kk * fb / 1) _ 1 :=
    (((hasDerivAt_id' _).const_mul kk).div_const 1).const_sub 1
  rw [hder1.deriv, hder2.deriv]
  ring

/-- If plane A has an opened fraction θ_A and overannealing multiplies the fracture energy by κ, so that the cost ratio is r = (1−θ)κG_c/((1−θ_A)G_c), then the opened fraction of plane B is θ = 1 − r(1−θ_A)/κ. -/
theorem opened_fraction_with_opened_reference_and_changed_fracture_energy (gg kk ts t0 : ℝ) (hgg : 0 < gg) (hkk : 0 < kk) (hts : 0 < ts) (ht0 : 0 < t0)
    (hne : (1 - t0) * gg ≠ 0) :
    1 - (1 - ts) * kk * gg / ((1 - t0) * gg) * (1 - t0) / kk = ts := by
  grind

end PrecrackedFractionOfAnImplantedPlane
